import Mathlib

/-!
# Electrostatic resonances of a small polar ellipsoid

A lossless polar ellipsoid lies in a medium of relative permittivity em. Its size parameters inside and outside are small, and the applied field E₀ points along a principal axis with depolarization factor Lg. The permittivity of the ellipsoid at wavenumber ν follows a one-oscillator model, ε = ei + (est − ei)·wt²/(wt² − w2), where ei is the high-frequency permittivity, est the static permittivity, wt the transverse optical wavenumber and w2 = ν². The electrostatic inner field E₀·em/[em + Lg(ε − em)] diverges at ε = −em(1/Lg − 1). The corresponding resonance formula is w2 = wt²·[Lg·est + (1 − Lg)·em]/[Lg·ei + (1 − Lg)·em].
-/

open Real

namespace ElectrostaticResonancesOfASmallPolar

/-- At the squared wavenumber given by the resonance formula, the one-oscillator permittivity equals −em(1/Lg − 1), the value at which the electrostatic inner field diverges. -/
theorem permittivity_at_ellipsoid_resonance (Lg em ei est wt w2 : ℝ) (hLg : 0 < Lg) (hem : 0 < em) (hei : 0 < ei) (hest : 0 < est)
    (hwt : 0 < wt) (hne : Lg * ei + (1 - Lg) * em ≠ 0) (hne1 : wt ^ 2 - w2 ≠ 0)
    (ew2 : w2 = wt ^ 2 * (Lg * est + (1 - Lg) * em) / (Lg * ei + (1 - Lg) * em)) :
    ei + (est - ei) * wt ^ 2 / (wt ^ 2 - w2) = (-em) * (1 / Lg - 1) := by
  subst ew2
  grind

/-- For a sphere (depolarization factor 1/3), the resonance formula gives the squared wavenumber wt²(est + 2em)/(ei + 2em). -/
theorem resonance_formula_for_sphere (em ei est wt : ℝ) (hem : 0 < em) (hei : 0 < ei) (hest : 0 < est) (hwt : 0 < wt)
    (hne : 1 / 3 * ei + (1 - 1 / 3) * em ≠ 0) :
    wt ^ 2 * (1 / 3 * est + (1 - 1 / 3) * em) / (1 / 3 * ei + (1 - 1 / 3) * em) = wt ^ 2 * (est + 2 * em) / (ei + 2 * em) := by
  field_simp
  ring

/-- With the depolarization factor set to 0 (field along a needle), the resonance formula gives the square of the transverse optical wavenumber. -/
theorem resonance_formula_for_field_along_needle (em ei est wt : ℝ) (hem : 0 < em) (hei : 0 < ei) (hest : 0 < est) (hwt : 0 < wt)
    (hne : 0 * ei + (1 - 0) * em ≠ 0) :
    wt ^ 2 * (0 * est + (1 - 0) * em) / (0 * ei + (1 - 0) * em) = wt ^ 2 := by
  field_simp
  ring

/-- With the depolarization factor set to 1 (field normal to a plate), the resonance formula gives the squared transverse optical wavenumber times the ratio of static to high-frequency permittivity. -/
theorem resonance_formula_for_field_normal_to_plate (em ei est wt : ℝ) (hem : 0 < em) (hei : 0 < ei) (hest : 0 < est) (hwt : 0 < wt)
    (hne : 1 * ei + (1 - 1) * em ≠ 0) :
    wt ^ 2 * (1 * est + (1 - 1) * em) / (1 * ei + (1 - 1) * em) = wt ^ 2 * est / ei := by
  ring

end ElectrostaticResonancesOfASmallPolar
